import Mathlib

/-!
# Temperature ramp for uniform carbon deposition from methane

Methane in an inert diluent deposits carbon on a hot tube wall, CH₄ → C + 2 H₂, in steady plug flow. The deposition rate per wall area, k(T)Cⁿ with Arrhenius k and methane concentration C, is kept uniform along the tube; the total gas concentration is held fixed.

b is the deposition rate times the tube's perimeter, divided by its cross-section and the total gas concentration. uf and yf are the gas velocity and methane mole fraction at the inlet, uz and yz those at distance zz from it; yt is the mole fraction at time t after a disc of gas enters.

x is the methane conversion, mo the reaction order n, ep the expansion factor (equal to yf), and ar = E/(RT₀), with activation energy E, gas constant R and inlet temperature T₀. tx is T/T₀ at conversion x.
-/

open Real

namespace TemperatureRampForUniformCarbonDeposition

/-- For a gas velocity that rises linearly along the tube and the methane mole fraction that goes with it, the product of the two changes with distance at the constant rate -b. -/
theorem methane_flow_falls_at_constant_rate (b uf yf zz : ℝ) (hb : 0 < b) (huf : 0 < uf) (hyf : 0 < yf) (hzz : 0 < zz) :
    deriv (fun zz ↦ (uf + b * zz) * ((1 + yf) * uf / (uf + b * zz) - 1)) zz = -b := by
  have hder : HasDerivAt (fun zz ↦ (uf + b * zz) * ((1 + yf) * uf / (uf + b * zz) - 1)) _ zz :=
    (((hasDerivAt_id' _).const_mul b).const_add uf).fun_mul (((hasDerivAt_const _ ((1 + yf) * uf)).fun_div (((hasDerivAt_id' _).const_mul b).const_add uf) (by positivity)).sub_const 1)
  rw [hder.deriv]
  field_simp
  ring

/-- The methane mole fraction, as a function of distance, satisfies the balance u dy/dz = -b(1 + y), where u is the local gas velocity. -/
theorem mole_fraction_profile_satisfies_balance (b uf yf zz uz yz : ℝ) (hb : 0 < b) (huf : 0 < uf) (hyf : 0 < yf) (hzz : 0 < zz)
    (euz : uz = uf + b * zz) (eyz : yz = (1 + yf) * uf / uz - 1) :
    uz * deriv (fun zz ↦ (1 + yf) * uf / (uf + b * zz) - 1) zz = (-b) * (1 + yz) := by
  subst eyz euz
  have hder : HasDerivAt (fun zz ↦ (1 + yf) * uf / (uf + b * zz) - 1) _ zz :=
    ((hasDerivAt_const _ ((1 + yf) * uf)).fun_div (((hasDerivAt_id' _).const_mul b).const_add uf) (by positivity)).sub_const 1
  rw [hder.deriv]
  field_simp
  ring

/-- In a disc of gas moving along the tube, the exponential formula for the methane mole fraction satisfies dy/dt = -b(1 + y). -/
theorem mole_fraction_in_moving_disc_satisfies_rate_equation (b yf t yt : ℝ) (hb : 0 < b) (hyf : 0 < yf) (ht : 0 < t)
    (eyt : yt = (1 + yf) * exp ((-b) * t) - 1) :
    deriv (fun t ↦ (1 + yf) * exp ((-b) * t) - 1) t = (-b) * (1 + yt) := by
  subst eyt
  have hder : HasDerivAt (fun t ↦ (1 + yf) * exp ((-b) * t) - 1) _ t :=
    (((hasDerivAt_id' _).const_mul (-b)).exp.const_mul (1 + yf)).sub_const 1
  rw [hder.deriv]
  ring

/-- The time derivative of the disc's position uf(exp(bt) - 1)/b is the velocity uf exp(bt). -/
theorem disc_velocity_grows_exponentially (b uf t : ℝ) (hb : 0 < b) (huf : 0 < uf) (ht : 0 < t) :
    deriv (fun t ↦ uf * (exp (b * t) - 1) / b) t = uf * exp (b * t) := by
  have hder : HasDerivAt (fun t ↦ uf * (exp (b * t) - 1) / b) _ t :=
    ((((hasDerivAt_id' _).const_mul b).exp.sub_const 1).const_mul uf).div_const b
  rw [hder.deriv]
  field_simp

/-- At zero conversion, the derivative of T/T₀ with respect to conversion along the temperature ramp is n(1 + ε)RT₀/E, where ε is the expansion factor. -/
theorem temperature_ratio_slope_at_inlet (ar mo ep : ℝ) (har : 0 < ar) (hmo : 0 < mo) (hep : 0 < ep)
    (hne : 1 - mo / ar * log ((1 + ep * 0) / (1 - 0)) ≠ 0) :
    deriv (fun x ↦ 1 / (1 - mo / ar * log ((1 + ep * x) / (1 - x)))) 0 = mo * (1 + ep) / ar := by
  have hder : HasDerivAt (fun x ↦ 1 / (1 - mo / ar * log ((1 + ep * x) / (1 - x)))) _ 0 :=
    (hasDerivAt_const _ 1).fun_div (((((((hasDerivAt_id' _).const_mul ep).const_add 1).fun_div ((hasDerivAt_id' _).const_sub 1) (by positivity)).log (by positivity)).const_mul (mo / ar)).const_sub 1) (by positivity)
  rw [hder.deriv]
  simp
  ring

/-- At conversion x, the derivative of T/T₀ with respect to conversion along the temperature ramp is (nRT₀/E)(T/T₀)²(1 + ε)/[(1 - x)(1 + εx)], where ε is the expansion factor. -/
theorem temperature_ratio_slope_at_conversion (ar mo ep x tx : ℝ) (har : 0 < ar) (hmo : 0 < mo) (hep : 0 < ep) (hx : 0 < x)
    (hne : 1 - mo / ar * log ((1 + ep * x) / (1 - x)) ≠ 0) (hne1 : 1 - x ≠ 0)
    (hne2 : (1 - x) * (1 + ep * x) ≠ 0)
    (etx : tx = 1 / (1 - mo / ar * log ((1 + ep * x) / (1 - x)))) :
    deriv (fun x ↦ 1 / (1 - mo / ar * log ((1 + ep * x) / (1 - x)))) x = mo / ar * tx ^ 2 * (1 + ep) / ((1 - x) * (1 + ep * x)) := by
  subst etx
  have hder : HasDerivAt (fun x ↦ 1 / (1 - mo / ar * log ((1 + ep * x) / (1 - x)))) _ x :=
    (hasDerivAt_const _ 1).fun_div (((((((hasDerivAt_id' _).const_mul ep).const_add 1).fun_div ((hasDerivAt_id' _).const_sub 1) hne1).log (by positivity)).const_mul (mo / ar)).const_sub 1) hne
  rw [hder.deriv]
  field_simp
  ring

end TemperatureRampForUniformCarbonDeposition
